import Mathlib

/-!
# Elastic strain and biaxial modulus of a c-plane wurtzite film

A wurtzite film with its c axis along the surface normal is stretched equally in all in-plane directions, without shear. It obeys linear elasticity at zero electric field, and its top surface is force-free. The elastic constants C₁₁, C₁₂, C₁₃ and C₃₃ are a11, a12, a13 and a33. The in-plane strain is x, the axial strain u and the elastic energy per volume w. Ms is the biaxial modulus, in-plane stress divided by x; Ks is minus the in-plane stress divided by u.

An isotropic solid has Young's modulus Yo, Poisson's ratio nu, C₁₁ = C₃₃ = ciso and C₁₂ = C₁₃ = diso.

For cooling on a thick substrate, g is the in-plane strain at growth temperature, and bf and bs are the fractional length contractions of the free film and the substrate. The factor s scales all three.
-/

open Real

namespace ElasticStrainAndBiaxialModulusOf

/-- The elastic energy density of the equally stretched film is a square in the axial strain, centred at u = −2·a13·x/a33, plus the biaxial modulus times x². -/
theorem energy_density_complete_square (a11 a12 a13 a33 x u Ms w : ℝ) (ha11 : 0 < a11) (ha12 : 0 < a12) (ha13 : 0 < a13)
    (ha33 : 0 < a33) (eMs : Ms = a11 + a12 - 2 * a13 ^ 2 / a33)
    (ew : w = (a11 + a12) * x ^ 2 + 2 * a13 * x * u + a33 * u ^ 2 / 2) :
    w = a33 / 2 * (u + 2 * a13 * x / a33) ^ 2 + Ms * x ^ 2 := by
  subst ew eMs
  field_simp
  ring

/-- With the axial strain set to −2·a13·x/a33, the derivative of the elastic energy density with respect to the in-plane strain x is 2·Ms·x. -/
theorem deriv_relaxed_energy_density (a11 a12 a13 a33 x Ms : ℝ) (ha11 : 0 < a11) (ha12 : 0 < a12) (ha13 : 0 < a13)
    (ha33 : 0 < a33) (eMs : Ms = a11 + a12 - 2 * a13 ^ 2 / a33) :
    deriv (fun x ↦ (a11 + a12) * x ^ 2 + 2 * a13 * x * ((-2) * a13 / a33 * x) + a33 * ((-2) * a13 / a33 * x) ^ 2 / 2) x = 2 * Ms * x := by
  subst eMs
  have hder : HasDerivAt (fun x ↦ (a11 + a12) * x ^ 2 + 2 * a13 * x * ((-2) * a13 / a33 * x) + a33 * ((-2) * a13 / a33 * x) ^ 2 / 2) _ x :=
    ((((hasDerivAt_id' _).fun_pow 2).const_mul (a11 + a12)).fun_add (((hasDerivAt_id' _).const_mul (2 * a13)).fun_mul ((hasDerivAt_id' _).const_mul ((-2) * a13 / a33)))).fun_add (((((hasDerivAt_id' _).const_mul ((-2) * a13 / a33)).fun_pow 2).const_mul a33).div_const 2)
  rw [hder.deriv]
  grind

/-- For an isotropic film, the ratio of axial contraction to in-plane strain, 2·diso/ciso, equals 2·nu/(1 − nu). -/
theorem isotropic_contraction_ratio (Yo nu ciso diso : ℝ) (hYo : 0 < Yo) (hnu : 0 < nu) (hne : (1 + nu) * (1 - 2 * nu) ≠ 0)
    (hne1 : ciso ≠ 0) (hne2 : 1 - nu ≠ 0)
    (eciso : ciso = Yo * (1 - nu) / ((1 + nu) * (1 - 2 * nu)))
    (ediso : diso = Yo * nu / ((1 + nu) * (1 - 2 * nu))) :
    2 * diso / ciso = 2 * nu / (1 - nu) := by
  subst ediso eciso
  grind

/-- With isotropic elastic constants, the biaxial modulus equals Young's modulus divided by 1 − nu. -/
theorem isotropic_biaxial_modulus (Yo nu ciso diso : ℝ) (hYo : 0 < Yo) (hnu : 0 < nu) (hne : (1 + nu) * (1 - 2 * nu) ≠ 0)
    (hne1 : ciso ≠ 0) (hne2 : 1 - nu ≠ 0)
    (eciso : ciso = Yo * (1 - nu) / ((1 + nu) * (1 - 2 * nu)))
    (ediso : diso = Yo * nu / ((1 + nu) * (1 - 2 * nu))) :
    ciso + diso - 2 * diso ^ 2 / ciso = Yo / (1 - nu) := by
  subst ediso eciso
  grind

/-- The coefficient Ks = a33·Ms/(2·a13), which links the in-plane stress to the axial strain, equals a33·(a11 + a12)/(2·a13) − a13. -/
theorem axial_strain_stress_coefficient (a11 a12 a13 a33 Ms Ks : ℝ) (ha11 : 0 < a11) (ha12 : 0 < a12) (ha13 : 0 < a13)
    (ha33 : 0 < a33) (eMs : Ms = a11 + a12 - 2 * a13 ^ 2 / a33)
    (eKs : Ks = a33 * Ms / (2 * a13)) :
    Ks = a33 * (a11 + a12) / (2 * a13) - a13 := by
  subst eKs eMs
  field_simp

/-- The relative change of the biaxial modulus per relative change of a13, with the other elastic constants fixed, is −4·a13²/(a33·Ms). -/
theorem biaxial_modulus_sensitivity_to_a13 (a11 a12 a13 a33 Ms : ℝ) (ha11 : 0 < a11) (ha12 : 0 < a12) (ha13 : 0 < a13)
    (ha33 : 0 < a33) (hne : Ms ≠ 0) (hne1 : a33 * Ms ≠ 0)
    (eMs : Ms = a11 + a12 - 2 * a13 ^ 2 / a33) :
    a13 / Ms * deriv (fun a13 ↦ a11 + a12 - 2 * a13 ^ 2 / a33) a13 = (-4) * a13 ^ 2 / (a33 * Ms) := by
  subst eMs
  have hder : HasDerivAt (fun a13 ↦ a11 + a12 - 2 * a13 ^ 2 / a33) _ a13 :=
    ((((hasDerivAt_id' _).fun_pow 2).const_mul 2).div_const a33).const_sub (a11 + a12)
  rw [hder.deriv]
  field_simp
  ring

/-- The derivative of the in-plane strain after cooling with respect to the common scale factor s, taken at s = 0, is g + bf − bs. -/
theorem cooled_film_strain_first_order (g bf bs : ℝ) (hg : 0 < g) (hbf : 0 < bf) (hbs : 0 < bs) (hne : 1 - 0 * bf ≠ 0) :
    deriv (fun s ↦ (1 + s * g) * (1 - s * bs) / (1 - s * bf) - 1) 0 = g + bf - bs := by
  have hder : HasDerivAt (fun s ↦ (1 + s * g) * (1 - s * bs) / (1 - s * bf) - 1) _ 0 :=
    (((((hasDerivAt_id' _).mul_const g).const_add 1).fun_mul (((hasDerivAt_id' _).mul_const bs).const_sub 1)).fun_div (((hasDerivAt_id' _).mul_const bf).const_sub 1) (by positivity)).sub_const 1
  rw [hder.deriv]
  ring

end ElasticStrainAndBiaxialModulusOf
